import Mathlib

/-!
# Spin spiral with magnetoelectric coupling: magnetisation divergence and energy in an electric field

A magnetic insulator carries a spiral with magnetisation components M1 cos th, M2 sin th and M3 along the orthonormal axes x, y, z. M1, M2 and M3 are positive constants, th = q1 x + q2 y + q3 z + ph is the phase, q1, q2, q3 are the wave vector components and ph is a constant. dv is the divergence of the magnetisation M.

For the energy, all vectors are taken along one axis. The part of the mean energy density that depends on the mean polarisation P is P²/(2 chi) + gam P Vm − P En. Here chi > 0 is the electric susceptibility including the vacuum permittivity, gam the coupling coefficient, En the electric field and Vm the period average of M(∇·M) − (M·∇)M. Ps = −chi gam Vm is the spontaneous polarisation, and fmin is this energy density at P = chi En − gam chi Vm.
-/

open Real

namespace SpinSpiralWithMagnetoelectricCouplingMagnetisation

/-- For the spiral, the uniform component M3 times the divergence of the magnetisation equals M3 (q2 M2 cos th − q1 M1 sin th). -/
theorem uniform_component_mul_divergence_of_spiral (x y z ph q1 q2 q3 M1 M2 M3 dv th : ℝ) (hM1 : 0 < M1) (hM2 : 0 < M2) (hM3 : 0 < M3)
    (edv : dv = deriv (fun x ↦ M1 * cos (q1 * x + q2 * y + q3 * z + ph)) x + deriv (fun y ↦ M2 * sin (q1 * x + q2 * y + q3 * z + ph)) y)
    (eth : th = q1 * x + q2 * y + q3 * z + ph) :
    M3 * dv = M3 * (q2 * M2 * cos th - q1 * M1 * sin th) := by
  subst eth edv
  have hder1 : HasDerivAt (fun x ↦ M1 * cos (q1 * x + q2 * y + q3 * z + ph)) _ x :=
    (((((hasDerivAt_id' _).const_mul q1).add_const (q2 * y)).add_const (q3 * z)).add_const ph).cos.const_mul M1
  have hder2 : HasDerivAt (fun y ↦ M2 * sin (q1 * x + q2 * y + q3 * z + ph)) _ y :=
    (((((hasDerivAt_id' _).const_mul q2).const_add (q1 * x)).add_const (q3 * z)).add_const ph).sin.const_mul M2
  rw [hder1.deriv, hder2.deriv]
  ring

/-- At the polarisation chi En − gam chi Vm, the energy density equals −chi En²/2 − Ps En − Ps²/(2 chi). -/
theorem energy_density_in_terms_of_spontaneous_polarisation (chi En Vm gam Ps fmin : ℝ) (hchi : 0 < chi) (ePs : Ps = (-chi) * gam * Vm)
    (efmin : fmin = (chi * En - gam * chi * Vm) ^ 2 / (2 * chi) + gam * (chi * En - gam * chi * Vm) * Vm - (chi * En - gam * chi * Vm) * En) :
    fmin = (-chi) * En ^ 2 / 2 - Ps * En - Ps ^ 2 / (2 * chi) := by
  subst efmin ePs
  field_simp
  ring

/-- Changing the sign of Vm, as reversing the rotation sense of the spiral does, and adjusting the polarisation accordingly changes the energy density by 2 Ps En, where Ps belongs to the original spiral. -/
theorem energy_difference_on_reversal_of_spiral (chi En Vm gam Ps fmin : ℝ) (hchi : 0 < chi) (ePs : Ps = (-chi) * gam * Vm)
    (efmin : fmin = (chi * En - gam * chi * Vm) ^ 2 / (2 * chi) + gam * (chi * En - gam * chi * Vm) * Vm - (chi * En - gam * chi * Vm) * En) :
    (chi * En - gam * chi * (-Vm)) ^ 2 / (2 * chi) + gam * (chi * En - gam * chi * (-Vm)) * (-Vm) - (chi * En - gam * chi * (-Vm)) * En - fmin = 2 * Ps * En := by
  subst efmin ePs
  field_simp
  ring

end SpinSpiralWithMagnetoelectricCouplingMagnetisation
